import Mathlib

/-!
# Heating a phase-change cell to its melting temperature with a rectangular pulse

A phase-change patch and its microheater form one thermal node with constant heat capacity k. Heat leaves through a constant thermal resistance r to surroundings at a fixed temperature, which is also the node's initial temperature. A rectangular pulse heats the node with constant power P0; s is the time since the pulse began, and rise is the node's temperature minus that of the surroundings. The pulse has width w, and D is the rise needed to reach the melting temperature. Latent heat is left out. The threshold power is the constant power for which the rise equals D at the end of the pulse. The ratio x is the pulse width divided by the time constant r·k, and f is the pulse energy at threshold power divided by k·D.
-/

open Real

namespace HeatingAPhaseChangeCellTo

/-- During the pulse, the temperature rise P0·r·(1 − exp(−s/(r·k))) satisfies the heat balance: the rate of heat storage plus the heat outflow equals the heating power. -/
theorem temperature_rise_satisfies_heat_balance (s r k P0 rise : ℝ) (hs : 0 < s) (hr : 0 < r) (hk : 0 < k) (hP0 : 0 < P0)
    (erise : rise = P0 * r * (1 - exp ((-s) / (r * k)))) :
    k * deriv (fun s ↦ P0 * r * (1 - exp ((-s) / (r * k)))) s + rise / r = P0 := by
  subst erise
  have hder : HasDerivAt (fun s ↦ P0 * r * (1 - exp ((-s) / (r * k)))) _ s :=
    (((hasDerivAt_id' _).fun_neg.div_const (r * k)).exp.const_sub 1).const_mul (P0 * r)
  rw [hder.deriv]
  field_simp
  ring

/-- With the power D/(r·(1 − exp(−w/(r·k)))), the formula for the temperature rise at the end of the pulse gives the rise D needed for melting. -/
theorem threshold_power_gives_melting_rise (w r k D : ℝ) (hw : 0 < w) (hr : 0 < r) (hk : 0 < k) (hD : 0 < D)
    (hne : r * (1 - exp ((-w) / (r * k))) ≠ 0) :
    D / (r * (1 - exp ((-w) / (r * k)))) * r * (1 - exp ((-w) / (r * k))) = D := by
  grind

/-- The reduced pulse energy f = x/(1 − exp(−x)) equals the width ratio x plus the term x/(exp(x) − 1). -/
theorem reduced_energy_eq_width_ratio_add_remainder (x f : ℝ) (hx : 0 < x) (hne : 1 - exp (-x) ≠ 0) (hne1 : exp x - 1 ≠ 0)
    (ef : f = x / (1 - exp (-x))) :
    f = x + x / (exp x - 1) := by
  subst ef
  simp only [Real.exp_add, Real.exp_sub, Real.exp_neg]
  field_simp
  ring

/-- The derivative of the reduced pulse energy x/(1 − exp(−x)) with respect to the width ratio x is (1 − (1 + x)·exp(−x))/(1 − exp(−x))². -/
theorem deriv_reduced_energy_wrt_width_ratio (x : ℝ) (hx : 0 < x) (hne : 1 - exp (-x) ≠ 0) (hne1 : (1 - exp (-x)) ^ 2 ≠ 0) :
    deriv (fun x ↦ x / (1 - exp (-x))) x = (1 - (1 + x) * exp (-x)) / (1 - exp (-x)) ^ 2 := by
  have hder : HasDerivAt (fun x ↦ x / (1 - exp (-x))) _ x :=
    (hasDerivAt_id' _).fun_div ((hasDerivAt_id' _).fun_neg.exp.const_sub 1) hne
  rw [hder.deriv]
  ring

end HeatingAPhaseChangeCellTo
